import Mathlib

/-!
# Current minimum and recombination position in an ambipolar transistor channel

Electrons from the grounded source and holes from the drain, at voltage Vd, recombine in a zero-width zone at distance x0 from the source, in a long channel of length L and width W. Transport is steady drift with constant mobilities, without gate current or contact voltage drops. Both overdrives are positive.

Here m1 and m2 are the electron and hole mobilities, vg is the gate voltage, vn the electron threshold voltage, and uu = vg − vn the electron overdrive at the source. With hole threshold Vtp, ss = Vd − (vn − Vtp) is the sum of the two overdrives, so ss − uu is the hole overdrive at the drain.

The theorems concern two expressions taken from this model, with Cox the gate capacitance per area: the current
I = (W·Cox/(2L))·(m1·uu² + m2·(ss − uu)²)
and the relative position
x0/L = m1·uu²/(m1·uu² + m2·(ss − uu)²).
-/

open Real

namespace CurrentMinimumAndRecombinationPositionIn

/-- For positive m1, m2, vg, vn and ss, the current expression without its prefactor W·Cox/(2L) equals (m1 + m2)·(vg − vn − (1 − f)·ss)² + (m1 + m2)·f·(1 − f)·ss², where f = m1/(m1 + m2). -/
theorem current_parabola_vertex_form (m1 m2 vg vn ss : ℝ) (hm1 : 0 < m1) (hm2 : 0 < m2) (hvg : 0 < vg) (hvn : 0 < vn)
    (hss : 0 < ss) :
    m1 * (vg - vn) ^ 2 + m2 * (ss - (vg - vn)) ^ 2 = (m1 + m2) * (vg - vn - (1 - m1 / (m1 + m2)) * ss) ^ 2 + (m1 + m2) * (m1 / (m1 + m2)) * (1 - m1 / (m1 + m2)) * ss ^ 2 := by
  field_simp
  ring

/-- At the electron overdrive m2·ss/(m1 + m2), which is the vertex of the current parabola, the relative recombination position x0/L equals 1 − m1/(m1 + m2). -/
theorem recombination_position_at_current_minimum (m1 m2 ss : ℝ) (hm1 : 0 < m1) (hm2 : 0 < m2) (hss : 0 < ss)
    (hne : m1 * (m2 * ss / (m1 + m2)) ^ 2 + m2 * (ss - m2 * ss / (m1 + m2)) ^ 2 ≠ 0) :
    m1 * (m2 * ss / (m1 + m2)) ^ 2 / (m1 * (m2 * ss / (m1 + m2)) ^ 2 + m2 * (ss - m2 * ss / (m1 + m2)) ^ 2) = 1 - m1 / (m1 + m2) := by
  field_simp
  ring

/-- At fixed mobilities and fixed overdrive sum ss, the derivative of the relative recombination position x0/L with respect to the electron overdrive uu is 2·m1·m2·ss·uu·(ss − uu)/(m1·uu² + m2·(ss − uu)²)². -/
theorem deriv_recombination_position_wrt_electron_overdrive (m1 m2 ss uu : ℝ) (hm1 : 0 < m1) (hm2 : 0 < m2) (hss : 0 < ss) (huu : 0 < uu)
    (hne : m1 * uu ^ 2 + m2 * (ss - uu) ^ 2 ≠ 0)
    (hne1 : (m1 * uu ^ 2 + m2 * (ss - uu) ^ 2) ^ 2 ≠ 0) :
    deriv (fun uu ↦ m1 * uu ^ 2 / (m1 * uu ^ 2 + m2 * (ss - uu) ^ 2)) uu = 2 * m1 * m2 * ss * uu * (ss - uu) / (m1 * uu ^ 2 + m2 * (ss - uu) ^ 2) ^ 2 := by
  have hder : HasDerivAt (fun uu ↦ m1 * uu ^ 2 / (m1 * uu ^ 2 + m2 * (ss - uu) ^ 2)) _ uu :=
    (((hasDerivAt_id' _).fun_pow 2).const_mul m1).fun_div ((((hasDerivAt_id' _).fun_pow 2).const_mul m1).fun_add ((((hasDerivAt_id' _).const_sub ss).fun_pow 2).const_mul m2)) hne
  rw [hder.deriv]
  ring

end CurrentMinimumAndRecombinationPositionIn
